import Mathlib

/-!
# Centrifugal distortion of a symmetric top: constants from rotational intervals

A C₃ᵥ symmetric top in its vibrational ground state has angular momentum components J_x, J_y, J_z (units of ħ), z being the threefold axis; J± = J_x ± iJ_y and {p,q} = pq + qp. K is the eigenvalue of J_z, X = J(J+1), and Pq = X − K² is the eigenvalue of J_x² + J_y². The squared ladder element between K and K±1 is Pq∓K. The quartic distortion operator contains U = ½{J₊²,J₋²} and V = ½{{J₊,J_z},{J₋,J_z}}.

To first order in distortion, the term values (frequencies) are taken as

W(J,K) = pB·X + pAB·K² − pJ·X² − pJK·X·K² − pK·K⁴,

where pB = B and pAB = A−B, with rotational constants A and B, and pJ, pJK, pK are the distortion constants D_J, D_JK, D_K. The intervals are

f1 = W(1,0)−W(0,0), f2 = W(5,0)−W(4,0),
f3 = W(5,4)−W(4,4), f4 = W(4,2)−W(4,1),
f5 = W(4,4)−W(4,1), f6 = W(3,2)−W(2,2).
-/

open Real

namespace CentrifugalDistortionOfASymmetricTop

/-- The two K = 0 intervals, J = 0 → 1 and J = 4 → 5, give D_J = (5·f1 − f2)/480. -/
theorem distortion_constant_dj_from_intervals (pB pAB pJ pJK pK f1 f2 : ℝ)
    (ef1 : f1 = pB * 2 + pAB * 0 ^ 2 - pJ * 2 ^ 2 - pJK * 2 * 0 ^ 2 - pK * 0 ^ 4 - (pB * 0 + pAB * 0 ^ 2 - pJ * 0 ^ 2 - pJK * 0 * 0 ^ 2 - pK * 0 ^ 4))
    (ef2 : f2 = pB * 30 + pAB * 0 ^ 2 - pJ * 30 ^ 2 - pJK * 30 * 0 ^ 2 - pK * 0 ^ 4 - (pB * 20 + pAB * 0 ^ 2 - pJ * 20 ^ 2 - pJK * 20 * 0 ^ 2 - pK * 0 ^ 4)) :
    (5 * f1 - f2) / 480 = pJ := by
  subst ef2 ef1
  ring

/-- The J = 4 → 5 intervals at K = 0 and at K = 4 give D_JK = (f2 − f3)/160. -/
theorem distortion_constant_djk_from_intervals (pB pAB pJ pJK pK f2 f3 : ℝ)
    (ef2 : f2 = pB * 30 + pAB * 0 ^ 2 - pJ * 30 ^ 2 - pJK * 30 * 0 ^ 2 - pK * 0 ^ 4 - (pB * 20 + pAB * 0 ^ 2 - pJ * 20 ^ 2 - pJK * 20 * 0 ^ 2 - pK * 0 ^ 4))
    (ef3 : f3 = pB * 30 + pAB * 4 ^ 2 - pJ * 30 ^ 2 - pJK * 30 * 4 ^ 2 - pK * 4 ^ 4 - (pB * 20 + pAB * 4 ^ 2 - pJ * 20 ^ 2 - pJK * 20 * 4 ^ 2 - pK * 4 ^ 4)) :
    (f2 - f3) / 160 = pJK := by
  subst ef3 ef2
  ring

/-- The two intervals within J = 4, K = 1 → 2 and K = 1 → 4, give D_K = (5·f4 − f5)/180. -/
theorem distortion_constant_dk_from_intervals (pB pAB pJ pJK pK f4 f5 : ℝ)
    (ef4 : f4 = pB * 20 + pAB * 2 ^ 2 - pJ * 20 ^ 2 - pJK * 20 * 2 ^ 2 - pK * 2 ^ 4 - (pB * 20 + pAB * 1 ^ 2 - pJ * 20 ^ 2 - pJK * 20 * 1 ^ 2 - pK * 1 ^ 4))
    (ef5 : f5 = pB * 20 + pAB * 4 ^ 2 - pJ * 20 ^ 2 - pJK * 20 * 4 ^ 2 - pK * 4 ^ 4 - (pB * 20 + pAB * 1 ^ 2 - pJ * 20 ^ 2 - pJK * 20 * 1 ^ 2 - pK * 1 ^ 4)) :
    (5 * f4 - f5) / 180 = pK := by
  subst ef5 ef4
  ring

/-- The two K = 0 intervals, J = 0 → 1 and J = 4 → 5, give the rotational constant B = (125·f1 − f2)/240. -/
theorem rotational_constant_b_from_intervals (pB pAB pJ pJK pK f1 f2 : ℝ)
    (ef1 : f1 = pB * 2 + pAB * 0 ^ 2 - pJ * 2 ^ 2 - pJK * 2 * 0 ^ 2 - pK * 0 ^ 4 - (pB * 0 + pAB * 0 ^ 2 - pJ * 0 ^ 2 - pJK * 0 * 0 ^ 2 - pK * 0 ^ 4))
    (ef2 : f2 = pB * 30 + pAB * 0 ^ 2 - pJ * 30 ^ 2 - pJK * 30 * 0 ^ 2 - pK * 0 ^ 4 - (pB * 20 + pAB * 0 ^ 2 - pJ * 20 ^ 2 - pJK * 20 * 0 ^ 2 - pK * 0 ^ 4)) :
    (125 * f1 - f2) / 240 = pB := by
  subst ef2 ef1
  ring

/-- The two J = 4 → 5 intervals and the two intervals within J = 4 give the difference of the rotational constants, A − B = (f2 − f3)/8 + (17·f4 − f5)/36. -/
theorem a_minus_b_from_intervals (pB pAB pJ pJK pK f2 f3 f4 f5 : ℝ)
    (ef2 : f2 = pB * 30 + pAB * 0 ^ 2 - pJ * 30 ^ 2 - pJK * 30 * 0 ^ 2 - pK * 0 ^ 4 - (pB * 20 + pAB * 0 ^ 2 - pJ * 20 ^ 2 - pJK * 20 * 0 ^ 2 - pK * 0 ^ 4))
    (ef3 : f3 = pB * 30 + pAB * 4 ^ 2 - pJ * 30 ^ 2 - pJK * 30 * 4 ^ 2 - pK * 4 ^ 4 - (pB * 20 + pAB * 4 ^ 2 - pJ * 20 ^ 2 - pJK * 20 * 4 ^ 2 - pK * 4 ^ 4))
    (ef4 : f4 = pB * 20 + pAB * 2 ^ 2 - pJ * 20 ^ 2 - pJK * 20 * 2 ^ 2 - pK * 2 ^ 4 - (pB * 20 + pAB * 1 ^ 2 - pJ * 20 ^ 2 - pJK * 20 * 1 ^ 2 - pK * 1 ^ 4))
    (ef5 : f5 = pB * 20 + pAB * 4 ^ 2 - pJ * 20 ^ 2 - pJK * 20 * 4 ^ 2 - pK * 4 ^ 4 - (pB * 20 + pAB * 1 ^ 2 - pJ * 20 ^ 2 - pJK * 20 * 1 ^ 2 - pK * 1 ^ 4)) :
    (f2 - f3) / 8 + (17 * f4 - f5) / 36 = pAB := by
  subst ef5 ef4 ef3 ef2
  ring

/-- The interval J = 2 → 3 at K = 2 equals 6B − 108·D_J − 24·D_JK. -/
theorem interval_j2_to_j3_at_k2_from_constants (pB pAB pJ pJK pK f6 : ℝ)
    (ef6 : f6 = pB * 12 + pAB * 2 ^ 2 - pJ * 12 ^ 2 - pJK * 12 * 2 ^ 2 - pK * 2 ^ 4 - (pB * 6 + pAB * 2 ^ 2 - pJ * 6 ^ 2 - pJK * 6 * 2 ^ 2 - pK * 2 ^ 4)) :
    f6 = 6 * pB - 108 * pJ - 24 * pJK := by
  subst ef6
  ring

/-- The interval J = 2 → 3 at K = 2 is fixed by the other three intervals at constant K: f6 = 2·f1 + (f2 + 3·f3)/20. -/
theorem interval_j2_to_j3_at_k2_from_other_intervals (pB pAB pJ pJK pK f1 f2 f3 f6 : ℝ)
    (ef1 : f1 = pB * 2 + pAB * 0 ^ 2 - pJ * 2 ^ 2 - pJK * 2 * 0 ^ 2 - pK * 0 ^ 4 - (pB * 0 + pAB * 0 ^ 2 - pJ * 0 ^ 2 - pJK * 0 * 0 ^ 2 - pK * 0 ^ 4))
    (ef2 : f2 = pB * 30 + pAB * 0 ^ 2 - pJ * 30 ^ 2 - pJK * 30 * 0 ^ 2 - pK * 0 ^ 4 - (pB * 20 + pAB * 0 ^ 2 - pJ * 20 ^ 2 - pJK * 20 * 0 ^ 2 - pK * 0 ^ 4))
    (ef3 : f3 = pB * 30 + pAB * 4 ^ 2 - pJ * 30 ^ 2 - pJK * 30 * 4 ^ 2 - pK * 4 ^ 4 - (pB * 20 + pAB * 4 ^ 2 - pJ * 20 ^ 2 - pJK * 20 * 4 ^ 2 - pK * 4 ^ 4))
    (ef6 : f6 = pB * 12 + pAB * 2 ^ 2 - pJ * 12 ^ 2 - pJK * 12 * 2 ^ 2 - pK * 2 ^ 4 - (pB * 6 + pAB * 2 ^ 2 - pJ * 6 ^ 2 - pJK * 6 * 2 ^ 2 - pK * 2 ^ 4)) :
    f6 = 2 * f1 + (f2 + 3 * f3) / 20 := by
  subst ef6 ef3 ef2 ef1
  ring

end CentrifugalDistortionOfASymmetricTop
